import Mathlib

/-!
# Form factor of the Heine–Abarenkov model potential

A bare ion of charge number Z is modelled by the potential −A for r < R and −Ze²/r for r > R (Gaussian units), with the same A and R for every angular momentum. With one ion per volume Ω, the Fourier transform of this potential at wave number q > 0, divided by Ω, is v(q) = −(4πZe²R²/Ω) f. The Coulomb tail is given a factor exp(−μr), with μ → 0⁺ after integration.

In the theorems, x = qR is the dimensionless wave number, a = AR/(Ze²) is the well depth A in units of Ze²/R, and f is the dimensionless form factor. The expression for f in terms of x and a that results from the radial integrals is taken as given.
-/

open Real

namespace FormFactorOfTheHeineAbarenkov

/-- The dimensionless form factor of an ion with well depth a > 0 is the sum of a cosine term (1 − a) cos x / x² and a sine term a sin x / x³. -/
theorem form_factor_eq_cos_term_add_sin_term (x a f : ℝ) (hx : 0 < x) (ha : 0 < a)
    (ef : f = cos x / x ^ 2 + a * (sin x - x * cos x) / x ^ 3) :
    f = (1 - a) * cos x / x ^ 2 + a * sin x / x ^ 3 := by
  subst ef
  field_simp
  ring

/-- For a = 1, where the well depth equals Ze²/R and the potential has no step at R, the expression for the dimensionless form factor reduces to sin x / x³. -/
theorem form_factor_without_potential_step (x : ℝ) (hx : 0 < x) :
    cos x / x ^ 2 + 1 * (sin x - x * cos x) / x ^ 3 = sin x / x ^ 3 := by
  field_simp
  ring

end FormFactorOfTheHeineAbarenkov
